# Ordered Green strains imply ordered Biot strains, but not conversely in general

## A bar in two states of stretch

Take a bar in two deformed states, with stretches $u_1>0$ and $u_2>0$, each the deformed length divided by the reference length. Its Green strain is $(u^2-1)/2$ and its Biot strain is $u-1$. Suppose that the first state has the smaller or equal Green strain, so that $u_1^2\le u_2^2$. If the Biot strains were ordered the other way, then $\mu=u_2-u_1$ would be negative, and

$$u_1^2=(u_2-\mu)^2=u_2^2-2\mu u_2+\mu^2>u_2^2,$$

which is a contradiction. For a crystal the stretch is a matrix, and the same computation works along an eigenvector of the difference of the two stretches. In the bar the converse is also true. For matrices it can fail, and two dimensions are enough to see this.

## Comparing two strained crystals

A homogeneous deformation with gradient $F$ has the right stretch $U=\sqrt{F^{\mathsf T}F}$, which is symmetric and positive definite when $F$ is invertible. A material fibre, given by a reference vector $x$, has deformed length $|Fx|=|Ux|$. With $1$ for the identity matrix, the two strain measures are

$$E=\tfrac12(U^2-1),\qquad B=U-1 .$$

When is the strain of one crystal at least that of another in every direction, with extension counted as positive and compression as negative? The Loewner order expresses this: for symmetric matrices, $A\preceq A'$ means $x\cdot(A'-A)x\ge 0$ for all $x$. The question is whether the answer depends on the strain measure.

For two homogeneous deformations of the same periodic simulation cell, the result lets a Loewner comparison of their Green strains be carried over to their Biot strains; it is purely kinematic and says nothing about energies or stresses.

## What is stated, and for which matrices

The main theorem, `biot_le_of_green_le`, says: if $U_1$ is symmetric, $U_2$ is positive semidefinite and $E_1\preceq E_2$, then $B_1\preceq B_2$. Physical stretches, being positive definite, are a special case. The underlying fact, `stretch_le_of_sq_le`, is that $U_1^2\preceq U_2^2$ implies $U_1\preceq U_2$. For positive semidefinite stretches this is the monotonicity of the matrix square root, the exponent-$\tfrac12$ case of the Löwner–Heinz inequality, here for finite real matrices.

Two further theorems concern the converse. `biot_le_not_green_le` gives a positive definite $2\times2$ pair for which it fails. `green_le_of_biot_le_of_coaxial` shows that it holds if $U_1$ and $U_2$ commute and $U_1$ is positive semidefinite. Commuting stretches are called coaxial: they share a set of principal axes.

In Lean a stretch is a `Matrix n n ℝ`, where `n` is any finite index type. Over the reals, `IsHermitian` means symmetric, and `PosSemidef` includes symmetry. `LoewnerLE A B`, written `A ≼ B`, says that `B - A` is positive semidefinite. The functions `green` and `biot` are the formulas above, defined for every square matrix; each theorem states the conditions on the matrices that it needs. The passage from a deformation gradient $F$ to its stretch $U$ is not modelled: the matrices $U_1$ and $U_2$ are given, and are understood to refer to the same reference crystal and axes.

Symmetry of $U_2$ alone would not suffice in the main theorem. The $1\times1$ matrices $U_1=0$ and $U_2=-1$ have ordered squares, but $0\not\le-1$.

## From fibre lengths to the order of stretches

Since $U$ is symmetric, $x\cdot U^2x=(Ux)\cdot(Ux)=|Ux|^2$. Therefore

$$U_1^2\preceq U_2^2\iff |U_1x|^2\le|U_2x|^2\ \text{ for all }x .$$

The Green strains satisfy $E_2-E_1=\tfrac12(U_2^2-U_1^2)$, so their order is the order of the squares, and hence of the fibre lengths.

Let $D=U_2-U_1$. It is symmetric, so it has an orthonormal eigenbasis $e_i$ with eigenvalues $\mu_i$. For $x=\sum_i c_ie_i$ we get $x\cdot Dx=\sum_i\mu_ic_i^2$, so it is enough to exclude negative eigenvalues. Suppose $Dv=\mu v$ with $v\ne0$ and $\mu<0$. Then $U_1v=U_2v-\mu v$, and

$$|U_1v|^2=|U_2v|^2-2\mu\,v\cdot U_2v+\mu^2|v|^2>|U_2v|^2,$$

because $v\cdot U_2v\ge0$ and $\mu^2|v|^2>0$. This contradicts the fibre inequality, so $U_1\preceq U_2$. Finally $B_2-B_1=U_2-U_1$, which gives the order of the Biot strains.

## A planar pair that breaks the converse

Let

$$U_1=\begin{pmatrix}2&1\\1&1\end{pmatrix},\qquad U_2=\begin{pmatrix}3&1\\1&1\end{pmatrix}.$$

With components $x_0,x_1$ and upper left entry $t$, the quadratic form is $(t-1)x_0^2+(x_0+x_1)^2$. For $t>1$ it vanishes only at $x=0$, so both matrices are positive definite. Also $x\cdot(U_2-U_1)x=x_0^2\ge0$, so the Biot strains are ordered.

Now take $x=(1,-3)$. Then $U_1x=(-1,-2)$ and $U_2x=(0,-2)$, with squared lengths $5$ and $4$. The fibre is shorter under $U_2$, so $E_1\preceq E_2$ fails. Since $|x|^2=10$, the squared stretch ratios are $0.5$ and $0.4$. Along the unit vector in this direction the Green component falls from $-0.25$ to $-0.30$, while the Biot component rises from $-0.5$ to $-0.4$. These strains are unrealistically large for a crystal and were chosen for easy arithmetic, but the converse also fails at small strains. For $0<\varepsilon<1$, the positive definite matrices with rows $(1,\varepsilon),(\varepsilon,1)$ and $(1+\varepsilon,\varepsilon),(\varepsilon,1)$ have ordered Biot strains, while the difference of their squares has determinant $-\varepsilon^4<0$. This second example is not part of the Lean code.

## Coaxial stretches restore the converse

Let $U_1$ be positive semidefinite, $U_1U_2=U_2U_1$ and $D=U_2-U_1\succeq0$. Then $U_2=U_1+D$ and $S=U_2+U_1$ are positive semidefinite as well. The mixed terms cancel in

$$DS=U_2^2+U_2U_1-U_1U_2-U_1^2=U_2^2-U_1^2 .$$

This matrix is symmetric. Suppose $DSv=\mu v$ with $v\neq0$ and $\mu<0$. Taking the scalar product with $Sv$ gives

$$0\le (Sv)\cdot D(Sv)=\mu\,v\cdot Sv\le0 .$$

Thus $v\cdot Sv=0$, and for positive semidefinite $S$ this forces $Sv=0$. Then $\mu v=DSv=0$, which is impossible. So $U_1^2\preceq U_2^2$, and the Green strains are ordered.

## The Lean source

```lean
import Mathlib

open Matrix

namespace StrainMonotonicity

noncomputable section

variable {n : Type*} [Fintype n] [DecidableEq n]

/-- The Loewner order: `A` lies below `B` when `B - A` is positive semidefinite. -/
def LoewnerLE (A B : Matrix n n ℝ) : Prop := (B - A).PosSemidef

local infix:50 " ≼ " => LoewnerLE

/-- The Green strain `(U² - 1) / 2` of a stretch `U`. -/
def green (U : Matrix n n ℝ) : Matrix n n ℝ := (1 / 2 : ℝ) • (U ^ 2 - 1)

/-- The Biot strain `U - 1` of a stretch `U`. -/
def biot (U : Matrix n n ℝ) : Matrix n n ℝ := U - 1

/-- A real symmetric matrix all of whose eigenvalues are nonnegative is positive semidefinite. -/
theorem posSemidef_of_eigen {D : Matrix n n ℝ} (hD : D.IsHermitian)
    (h : ∀ (μ : ℝ) (v : n → ℝ), v ≠ 0 → D *ᵥ v = μ • v → 0 ≤ μ) : D.PosSemidef := by
  rw [hD.posSemidef_iff_eigenvalues_nonneg]
  intro i
  show 0 ≤ hD.eigenvalues i
  refine h _ (hD.eigenvectorBasis i).ofLp ?_ (hD.mulVec_eigenvectorBasis i)
  intro h0
  apply hD.eigenvectorBasis.orthonormal.ne_zero i
  ext j
  exact congrFun h0 j

omit [DecidableEq n] in
/-- A symmetric matrix can be moved from one side of the scalar product to the other. -/
theorem dot_symm {U : Matrix n n ℝ} (hU : U.IsHermitian) (x y : n → ℝ) :
    x ⬝ᵥ U *ᵥ y = (U *ᵥ x) ⬝ᵥ y := by
  have hT : Uᵀ = U := (conjTranspose_eq_transpose_of_trivial U).symm.trans hU.eq
  rw [dotProduct_mulVec, ← mulVec_transpose, hT]

/-- For symmetric `U₁` and `U₂`, the squares are ordered exactly when `U₂` makes every
material fibre `x` at least as long as `U₁` does. -/
theorem sq_le_iff_fibre {U₁ U₂ : Matrix n n ℝ} (h₁ : U₁.IsHermitian) (h₂ : U₂.IsHermitian) :
    U₁ ^ 2 ≼ U₂ ^ 2 ↔
      ∀ x : n → ℝ, (U₁ *ᵥ x) ⬝ᵥ (U₁ *ᵥ x) ≤ (U₂ *ᵥ x) ⬝ᵥ (U₂ *ᵥ x) := by
  -- the quadratic form of the difference is the difference of squared lengths
  have key : ∀ x : n → ℝ, x ⬝ᵥ (U₂ ^ 2 - U₁ ^ 2) *ᵥ x =
      (U₂ *ᵥ x) ⬝ᵥ (U₂ *ᵥ x) - (U₁ *ᵥ x) ⬝ᵥ (U₁ *ᵥ x) := by
    intro x
    rw [sub_mulVec, dotProduct_sub, pow_two U₂, pow_two U₁, ← mulVec_mulVec,
      ← mulVec_mulVec, dot_symm h₂, dot_symm h₁]
  constructor
  · intro h x
    have h' : (U₂ ^ 2 - U₁ ^ 2).PosSemidef := h
    have hx := h'.dotProduct_mulVec_nonneg x
    rw [star_trivial, key] at hx
    linarith
  · intro h
    show (U₂ ^ 2 - U₁ ^ 2).PosSemidef
    refine PosSemidef.of_dotProduct_mulVec_nonneg ((h₂.pow 2).sub (h₁.pow 2)) ?_
    intro x
    rw [star_trivial, key]
    linarith [h x]

/-- The Green strains are ordered exactly when the squared stretches are. -/
theorem green_le_iff (U₁ U₂ : Matrix n n ℝ) : green U₁ ≼ green U₂ ↔ U₁ ^ 2 ≼ U₂ ^ 2 := by
  have e : U₂ ^ 2 - U₁ ^ 2 = (2 : ℝ) • (green U₂ - green U₁) := by
    unfold green
    module
  have e' : green U₂ - green U₁ = (1 / 2 : ℝ) • (U₂ ^ 2 - U₁ ^ 2) := by
    unfold green
    module
  constructor
  · intro h
    show (U₂ ^ 2 - U₁ ^ 2).PosSemidef
    rw [e]
    exact PosSemidef.smul h (by norm_num)
  · intro h
    show (green U₂ - green U₁).PosSemidef
    rw [e']
    exact PosSemidef.smul h (by norm_num)

/-- If `U₁` is symmetric, `U₂` is positive semidefinite and `U₁² ≤ U₂²` in the Loewner order,
then `U₁ ≤ U₂`. -/
theorem stretch_le_of_sq_le {U₁ U₂ : Matrix n n ℝ} (h₁ : U₁.IsHermitian)
    (h₂ : U₂.PosSemidef) (h : U₁ ^ 2 ≼ U₂ ^ 2) : U₁ ≼ U₂ := by
  refine posSemidef_of_eigen (h₂.isHermitian.sub h₁) fun μ v hv hμ => ?_
  by_contra hn
  have hneg : μ < 0 := not_le.mp hn
  have e : U₁ *ᵥ v = U₂ *ᵥ v - μ • v := by
    rw [← hμ, sub_mulVec]
    abel
  -- along an eigenvector with negative eigenvalue, `U₁` would give the longer fibre
  have l := (sq_le_iff_fibre h₁ h₂.isHermitian).1 h v
  rw [e] at l
  simp only [sub_dotProduct, dotProduct_sub, smul_dotProduct, dotProduct_smul,
    smul_eq_mul] at l
  rw [dotProduct_comm (U₂ *ᵥ v) v] at l
  have p := h₂.dotProduct_mulVec_nonneg v
  rw [star_trivial] at p
  have q : 0 < v ⬝ᵥ v :=
    lt_of_le_of_ne (Finset.sum_nonneg fun i _ => mul_self_nonneg (v i))
      (Ne.symm (mt dotProduct_self_eq_zero.1 hv))
  nlinarith [mul_nonneg (neg_nonneg.2 hneg.le) p, mul_pos (mul_pos_of_neg_of_neg hneg hneg) q]

/-- Green ordering implies Biot ordering, for a symmetric `U₁` and a positive semidefinite
`U₂` of any size. -/
theorem biot_le_of_green_le {U₁ U₂ : Matrix n n ℝ} (h₁ : U₁.IsHermitian)
    (h₂ : U₂.PosSemidef) (h : green U₁ ≼ green U₂) : biot U₁ ≼ biot U₂ := by
  have hU : (U₂ - U₁).PosSemidef := stretch_le_of_sq_le h₁ h₂ ((green_le_iff U₁ U₂).1 h)
  show (U₂ - 1 - (U₁ - 1)).PosSemidef
  rwa [sub_sub_sub_cancel_right]

/-- For coaxial (commuting) stretches with `U₁` positive semidefinite, Biot ordering implies
Green ordering. -/
theorem green_le_of_biot_le_of_coaxial {U₁ U₂ : Matrix n n ℝ} (h₁ : U₁.PosSemidef)
    (hc : U₁ * U₂ = U₂ * U₁) (h : biot U₁ ≼ biot U₂) : green U₁ ≼ green U₂ := by
  have hD : (U₂ - U₁).PosSemidef := by
    have h' : (U₂ - 1 - (U₁ - 1)).PosSemidef := h
    rwa [sub_sub_sub_cancel_right] at h'
  have h₂ : U₂.PosSemidef := by
    have h' := h₁.add hD
    rwa [add_sub_cancel] at h'
  have hS : (U₂ + U₁).PosSemidef := h₂.add h₁
  -- coaxiality lets the difference of squares factorise
  have e : U₂ ^ 2 - U₁ ^ 2 = (U₂ - U₁) * (U₂ + U₁) := by
    linear_combination (norm := noncomm_ring) hc
  rw [green_le_iff]
  refine posSemidef_of_eigen ((h₂.isHermitian.pow 2).sub (h₁.isHermitian.pow 2))
    fun μ v hv hμ => ?_
  rw [e, ← mulVec_mulVec] at hμ
  by_contra hn
  have hneg : μ < 0 := not_le.mp hn
  have a := hD.dotProduct_mulVec_nonneg ((U₂ + U₁) *ᵥ v)
  rw [star_trivial, hμ, dotProduct_smul, smul_eq_mul, dotProduct_comm] at a
  have b := hS.dotProduct_mulVec_nonneg v
  rw [star_trivial] at b
  -- a negative eigenvalue forces `(U₂ + U₁) v = 0`, hence `v = 0`
  have z : v ⬝ᵥ (U₂ + U₁) *ᵥ v = 0 := by
    refine le_antisymm ?_ b
    by_contra hp
    exact absurd a (not_le_of_gt (mul_neg_of_neg_of_pos hneg (not_le.mp hp)))
  have s : (U₂ + U₁) *ᵥ v = 0 :=
    (hS.dotProduct_mulVec_zero_iff v).1 (by rw [star_trivial]; exact z)
  rw [s, mulVec_zero] at hμ
  exact smul_ne_zero hneg.ne hv hμ.symm

/-- The planar stretch with rows `(t, 1)` and `(1, 1)` is positive definite for `t > 1`. -/
theorem planar_posDef {t : ℝ} (ht : 1 < t) : (!![t, 1; 1, 1] : Matrix (Fin 2) (Fin 2) ℝ).PosDef := by
  rw [posDef_iff_dotProduct_mulVec]
  constructor
  · ext i j
    fin_cases i <;> fin_cases j <;> simp
  · intro x hx
    have q : star x ⬝ᵥ (!![t, 1; 1, 1] *ᵥ x) = (t - 1) * x 0 ^ 2 + (x 0 + x 1) ^ 2 := by
      simp [dotProduct, mulVec, Fin.sum_univ_two]
      ring
    rw [q]
    by_cases h0 : x 0 = 0
    · have h1 : x 1 ≠ 0 := fun h1 => hx (funext (Fin.forall_fin_two.2 ⟨h0, h1⟩))
      have h2 : 0 < x 1 ^ 2 := by positivity
      rw [h0]
      nlinarith
    · have h2 : 0 < x 0 ^ 2 := by positivity
      nlinarith [mul_pos (sub_pos.2 ht) h2, sq_nonneg (x 0 + x 1)]

/-- Biot ordering does not imply Green ordering: an explicit pair of positive definite planar
stretches has ordered Biot strains, but the Green strains are not ordered the same way. -/
theorem biot_le_not_green_le :
    let U₁ : Matrix (Fin 2) (Fin 2) ℝ := !![2, 1; 1, 1]
    let U₂ : Matrix (Fin 2) (Fin 2) ℝ := !![3, 1; 1, 1]
    U₁.PosDef ∧ U₂.PosDef ∧ biot U₁ ≼ biot U₂ ∧ ¬ green U₁ ≼ green U₂ := by
  intro U₁ U₂
  have p₁ : U₁.PosDef := planar_posDef (by norm_num)
  have p₂ : U₂.PosDef := planar_posDef (by norm_num)
  refine ⟨p₁, p₂, ?_, ?_⟩
  · show (U₂ - 1 - (U₁ - 1)).PosSemidef
    rw [sub_sub_sub_cancel_right]
    refine PosSemidef.of_dotProduct_mulVec_nonneg (p₂.isHermitian.sub p₁.isHermitian) ?_
    intro x
    have q : star x ⬝ᵥ ((U₂ - U₁) *ᵥ x) = x 0 ^ 2 := by
      simp only [U₁, U₂, star_trivial, dotProduct, mulVec, Fin.sum_univ_two,
        Matrix.sub_apply, Matrix.of_apply, Matrix.cons_val_zero, Matrix.cons_val_one]
      ring
    rw [q]
    positivity
  · -- the fibre `(1, -3)` is longer under `U₁` than under `U₂`
    intro h
    have l := (sq_le_iff_fibre p₁.isHermitian p₂.isHermitian).1
      ((green_le_iff U₁ U₂).1 h) ![1, -3]
    norm_num [U₁, U₂, mulVec, dotProduct, Fin.sum_univ_two] at l

end

end StrainMonotonicity
```

```lean
#print axioms StrainMonotonicity.biot_le_of_green_le
#print axioms StrainMonotonicity.green_le_of_biot_le_of_coaxial
#print axioms StrainMonotonicity.biot_le_not_green_le
```

```
'StrainMonotonicity.biot_le_of_green_le' depends on axioms: [propext, Classical.choice, Quot.sound]
'StrainMonotonicity.green_le_of_biot_le_of_coaxial' depends on axioms: [propext, Classical.choice, Quot.sound]
'StrainMonotonicity.biot_le_not_green_le' depends on axioms: [propext, Classical.choice, Quot.sound]
```

## Eigenvectors and fibres in the Lean proof

`posSemidef_of_eigen` is the spectral step. Mathlib characterises positive semidefiniteness of a symmetric matrix by its eigenvalues; the lemma applies the hypothesis to each vector of the eigenbasis, which is nonzero because the basis is orthonormal.

`dot_symm` moves a symmetric matrix across the scalar product. In `sq_le_iff_fibre` it yields the identity `key`, which writes the quadratic form of $U_2^2-U_1^2$ as a difference of squared lengths. Both directions of the equivalence follow from it. `green_le_iff` removes the offset and the factor $\tfrac12$: `module` checks the two linear identities, and positive multiples preserve semidefiniteness.

In `stretch_le_of_sq_le`, the equation `e` is $U_1v=U_2v-\mu v$, and `l` is the fibre inequality at $v$. The `simp only` call expands the square. The facts `p` and `q` state $v\cdot U_2v\ge0$ and $|v|^2>0$, and `nlinarith` reaches the contradiction from the products $-\mu\,(v\cdot U_2v)\ge0$ and $\mu^2|v|^2>0$. `biot_le_of_green_le` then combines this theorem with `green_le_iff` and cancels the identity matrices.

In the coaxial theorem, `noncomm_ring` verifies the factorisation using the commutation hypothesis `hc`. The inequality `a` is $0\le\mu\,v\cdot Sv$, `z` concludes $v\cdot Sv=0$, and `s` gives $Sv=0$.

For the planar pair, `planar_posDef` proves positive definiteness from the sum of squares, treating $x_0=0$ and $x_0\ne0$ separately. The last theorem assumes that the Green strains are ordered, applies the fibre criterion to `![1, -3]`, and lets `norm_num` refute the resulting inequality $5\le4$.
